import Mathlib

/-!
# Relaxation energy, Stokes shift and crossing barrier of two displaced harmonic curves

A localised defect has a ground and an excited electronic state, whose energies along a mass-weighted configuration coordinate Q are parabolas of equal curvature. The ground curve is om²·Q²/2, with its minimum at Q = 0. The excited curve is en + om²·(Q − D)²/2, with its minimum at Q = D. Here D > 0 is the mass-weighted displacement between the minima, om > 0 the angular frequency of the vibration on both curves, hb > 0 the reduced Planck constant, and en > 0 the energy of the excited minimum above the ground minimum. Sg = om·D²/(2·hb) is the Huang–Rhys factor, and Qx = D + (en − Sg·hb·om)/(om²·D) is the coordinate of the curve crossing. A vertical transition changes the electronic state at fixed Q.
-/

open Real

namespace RelaxationEnergyStokesShiftAndCrossing

/-- On the excited curve, the energy at the ground-state geometry Q = 0 lies above the minimum by the Huang–Rhys factor times the phonon energy hb·om. -/
theorem excited_curve_relaxation_energy (D om hb en Sg : ℝ) (hD : 0 < D) (hom : 0 < om) (hhb : 0 < hb) (hen : 0 < en)
    (eSg : Sg = om * D ^ 2 / (2 * hb)) :
    en + om ^ 2 * (0 - D) ^ 2 / 2 - (en + om ^ 2 * (D - D) ^ 2 / 2) = Sg * hb * om := by
  subst eSg
  field_simp
  ring

/-- On the ground curve, the energy at the excited-state geometry Q = D lies above the minimum by the Huang–Rhys factor times the phonon energy hb·om. -/
theorem ground_curve_relaxation_energy (D om hb Sg : ℝ) (hD : 0 < D) (hom : 0 < om) (hhb : 0 < hb)
    (eSg : Sg = om * D ^ 2 / (2 * hb)) :
    om ^ 2 * D ^ 2 / 2 - om ^ 2 * 0 ^ 2 / 2 = Sg * hb * om := by
  subst eSg
  field_simp
  ring

/-- The vertical absorption energy at Q = 0 exceeds the vertical emission energy at Q = D by twice the Huang–Rhys factor times the phonon energy. -/
theorem vertical_stokes_shift (D om hb en Sg : ℝ) (hD : 0 < D) (hom : 0 < om) (hhb : 0 < hb) (hen : 0 < en)
    (eSg : Sg = om * D ^ 2 / (2 * hb)) :
    en + om ^ 2 * (0 - D) ^ 2 / 2 - om ^ 2 * 0 ^ 2 / 2 - (en + om ^ 2 * (D - D) ^ 2 / 2 - om ^ 2 * D ^ 2 / 2) = 2 * Sg * hb * om := by
  subst eSg
  field_simp
  ring

/-- At Qx, the excited curve lies above its own minimum by (en − Sg·hb·om)²/(4·Sg·hb·om). -/
theorem crossing_barrier_from_excited_minimum (D om hb en Sg Qx : ℝ) (hD : 0 < D) (hom : 0 < om) (hhb : 0 < hb) (hen : 0 < en)
    (eSg : Sg = om * D ^ 2 / (2 * hb)) (eQx : Qx = D + (en - Sg * hb * om) / (om ^ 2 * D)) :
    en + om ^ 2 * (Qx - D) ^ 2 / 2 - en = (en - Sg * hb * om) ^ 2 / (4 * Sg * hb * om) := by
  subst eQx eSg
  field_simp
  ring

end RelaxationEnergyStokesShiftAndCrossing
